import Mathlib

/-!
# Translational density of states and the RRKM prefactor for dissociation into two fragments

An isolated molecule, with all states at its energy equally populated, splits into two fragments. Here en is the kinetic energy ε of their relative motion, m their reduced mass μ, Om the volume Ω of a box confining that motion, and hb the reduced Planck constant ħ; all are positive. The relative momentum is p = √(2με), and each translational state occupies a phase-space volume (2πħ)³.

Assuming time-reversal invariance and a capture cross section σ independent of the fragments' internal states, detailed balance gives the dissociation rate per unit ε as μεσ/(π²ħ³) times the ratio of the fragments' internal density of states to the parent's density of states. In partial waves, σ = (πħ²/p²) Σ(2ℓ+1)τ_ℓ, where τ_ℓ is the capture probability at orbital quantum number ℓ. The theorems verify one calculus step and one algebra step toward the RRKM form of the rate.
-/

open Real

namespace TranslationalDensityOfStatesAndThe

/-- The number of translational states with kinetic energy below ε, Ω(4π/3)p³/(2πħ)³ with p = √(2με), has derivative Ωμp/(2π²ħ³) with respect to ε. This is the translational density of states. -/
theorem deriv_translational_state_count_eq_density (en m Om hb : ℝ) (hen : 0 < en) (hm : 0 < m) (hOm : 0 < Om) (hhb : 0 < hb) :
    deriv (fun en ↦ Om * (4 * π / 3) * (√(2 * m * en)) ^ 3 / (2 * π * hb) ^ 3) en = Om * m * √(2 * m * en) / (2 * π ^ 2 * hb ^ 3) := by
  have hder : HasDerivAt (fun en ↦ Om * (4 * π / 3) * (√(2 * m * en)) ^ 3 / (2 * π * hb) ^ 3) _ en :=
    (((((hasDerivAt_id' _).const_mul (2 * m)).sqrt (by positivity)).fun_pow 3).const_mul (Om * (4 * π / 3))).div_const ((2 * π * hb) ^ 3)
  rw [hder.deriv]
  field_simp
  ring

/-- The prefactor με/(π²ħ³) of the detailed-balance rate, multiplied by the prefactor πħ²/p² of the partial-wave cross section with p² = 2με, equals 1/(2πħ). -/
theorem rate_and_partial_wave_prefactors_combine_to_inverse_planck_constant (en m hb : ℝ) (hen : 0 < en) (hm : 0 < m) (hhb : 0 < hb) :
    m * en / (π ^ 2 * hb ^ 3) * π * hb ^ 2 / (2 * m * en) = 1 / (2 * π * hb) := by
  field_simp

end TranslationalDensityOfStatesAndThe
